import Mathlib

/-!
# Diffusion and mobility of electrons with an exponential tail

Electrons occupy an exponential tail of states below a mobility edge and free states above it. The total density is modelled as a sum of two exponentials of the Fermi level counted from the edge. Energies are in units of kT; T₀ is the characteristic temperature of the tail.

In equilibrium the Fermi level is constant and the edge rises with position x in the field f. The electron charge is −q, and m is the mobility averaged over all electrons. The Fermi level counted from the edge is z0 at the origin and gapeq at x. There neq is the density, with T₀ = 2T and both prefactors 1, and sleq its derivative with respect to this level.

For general p = T/T₀, this level is v, taken positive. The density ntot is the tail term A1·exp(p·v) plus the free density nfree = B1·exp(v). A positive ratio of the exp(v) term to the tail term is called s.
-/

open Real

namespace DiffusionAndMobilityOfElectronsWith

/-- With the diffusion coefficient m·neq/(q·sleq), the drift current density is equal and opposite to the diffusion current density for this two-exponential density. -/
theorem drift_balances_diffusion_in_equilibrium (x f m q z0 gapeq neq sleq : ℝ) (hx : 0 < x) (hf : 0 < f) (hm : 0 < m) (hq : 0 < q)
    (hz0 : 0 < z0) (hne : q * sleq ≠ 0) (egapeq : gapeq = z0 - q * f * x)
    (eneq : neq = exp gapeq + exp (gapeq / 2))
    (esleq : sleq = deriv (fun z ↦ exp z + exp (z / 2)) gapeq) :
    q * neq * m * f = (-q) * (m * neq / (q * sleq)) * deriv (fun x ↦ exp (z0 - q * f * x) + exp ((z0 - q * f * x) / 2)) x := by
  subst esleq eneq egapeq
  have hder1 : HasDerivAt (fun z ↦ exp z + exp (z / 2)) _ (z0 - q * f * x) :=
    (hasDerivAt_id' _).exp.fun_add ((hasDerivAt_id' _).div_const 2).exp
  have hder2 : HasDerivAt (fun x ↦ exp (z0 - q * f * x) + exp ((z0 - q * f * x) / 2)) _ x :=
    (((hasDerivAt_id' _).const_mul (q * f)).const_sub z0).exp.fun_add ((((hasDerivAt_id' _).const_mul (q * f)).const_sub z0).div_const 2).exp
  rw [hder1.deriv, hder2.deriv]
  field_simp
  ring

/-- The derivative of the free density with respect to the total density, divided by the free share nfree/ntot, equals the total density divided by its derivative with respect to v. -/
theorem free_increment_over_free_share (p v A1 B1 nfree ntot : ℝ) (hp : 0 < p) (hv : 0 < v) (hA1 : 0 < A1) (hB1 : 0 < B1)
    (hne : deriv (fun v ↦ A1 * exp (p * v) + B1 * exp v) v ≠ 0) (enfree : nfree = B1 * exp v)
    (entot : ntot = A1 * exp (p * v) + B1 * exp v) :
    deriv (fun v ↦ B1 * exp v) v / deriv (fun v ↦ A1 * exp (p * v) + B1 * exp v) v / (nfree / ntot) = ntot / deriv (fun v ↦ A1 * exp (p * v) + B1 * exp v) v := by
  subst entot enfree
  have hder1 : HasDerivAt (fun v ↦ B1 * exp v) _ v :=
    (hasDerivAt_id' _).exp.const_mul B1
  have hder2 : HasDerivAt (fun v ↦ A1 * exp (p * v) + B1 * exp v) _ v :=
    (((hasDerivAt_id' _).const_mul p).exp.const_mul A1).fun_add ((hasDerivAt_id' _).exp.const_mul B1)
  rw [hder1.deriv, hder2.deriv]
  field_simp

/-- If the ratio of diffusion coefficient to mobility is kT₀/e times (1 + s)/(1 + s/p), with e the elementary charge, its relative deviation from kT₀/e is −(1/p − 1)·s/(1 + s/p). -/
theorem relative_deviation_from_tail_ratio (p s : ℝ) (hp : 0 < p) (hs : 0 < s) :
    (1 + s) / (1 + s / p) - 1 = (-(1 / p - 1)) * s / (1 + s / p) := by
  field_simp
  ring

end DiffusionAndMobilityOfElectronsWith
